import Mathlib

/-!
# Effective resistivity of a metal line in a barrier-lined trench

A straight trench of outer width ws, outer height hs and length Ls has a barrier of thickness ts on both sidewalls and the floor. The remaining metal core, of width d = ws−2·ts and height hs−ts, is ohmic with uniform resistivity rs. The barrier insulates, except where it is given a resistivity rb. The coordinate z runs along the line. A steady current flows between equipotential ends, held at Vs (z=0) and zero (z=Ls). The potential Vs·(1−z/Ls) and the resistance R = rs·Ls/((ws−2·ts)(hs−ts)) are taken as given. The effective resistivity R·ws·hs/Ls refers this resistance to the full trench area. The penalty factor is the effective resistivity divided by rs, which equals trench area over core area. Ks denotes a value of this factor, so 1/Ks is the metal fraction of the cross-section.
-/

open Real

namespace EffectiveResistivityOfAMetalLine

/-- For the linear potential Vs·(1 − z/Ls), Ohm's law gives the current density Vs/(rs·Ls) along the line, independent of z. -/
theorem current_density_of_linear_potential (z Ls Vs rs : ℝ) (hz : 0 < z) (hLs : 0 < Ls) (hVs : 0 < Vs) (hrs : 0 < rs) :
    (-deriv (fun z ↦ Vs * (1 - z / Ls)) z) / rs = Vs / (rs * Ls) := by
  have hder : HasDerivAt (fun z ↦ Vs * (1 - z / Ls)) _ z :=
    (((hasDerivAt_id' _).div_const Ls).const_sub 1).const_mul Vs
  rw [hder.deriv]
  ring

/-- The core area (ws − 2·ts)(hs − ts) and the barrier area ts·(ws + 2·hs) − 2·ts² add up to the trench area ws·hs. -/
theorem core_area_add_barrier_area_eq_trench_area (ws hs ts : ℝ) (hws : 0 < ws) (hhs : 0 < hs) (hts : 0 < ts) :
    (ws - 2 * ts) * (hs - ts) + ts * (ws + 2 * hs) - 2 * ts ^ 2 = ws * hs := by
  ring

/-- The penalty factor equals 1/((1 − a)(1 − b)), where a = 2·ts/ws is the fraction of the width lost to the sidewalls and b = ts/hs is the fraction of the height lost to the floor. -/
theorem penalty_factor_in_terms_of_lost_fractions (ws hs ts : ℝ) (hws : 0 < ws) (hhs : 0 < hs) (hts : 0 < ts)
    (hne : (ws - 2 * ts) * (hs - ts) ≠ 0) (hne1 : (1 - 2 * ts / ws) * (1 - ts / hs) ≠ 0) :
    ws * hs / ((ws - 2 * ts) * (hs - ts)) = 1 / ((1 - 2 * ts / ws) * (1 - ts / hs)) := by
  field_simp

/-- At fixed trench width and height, the derivative of the penalty factor with respect to the barrier thickness is 2/ws + 1/hs at zero thickness. -/
theorem penalty_factor_slope_at_zero_thickness (ws hs : ℝ) (hws : 0 < ws) (hhs : 0 < hs) (hne : (ws - 2 * 0) * (hs - 0) ≠ 0) :
    deriv (fun ts ↦ ws * hs / ((ws - 2 * ts) * (hs - ts))) 0 = 2 / ws + 1 / hs := by
  have hder : HasDerivAt (fun ts ↦ ws * hs / ((ws - 2 * ts) * (hs - ts))) _ 0 :=
    (hasDerivAt_const _ (ws * hs)).fun_div ((((hasDerivAt_id' _).const_mul 2).const_sub ws).fun_mul ((hasDerivAt_id' _).const_sub hs)) (by positivity)
  rw [hder.deriv]
  grind

/-- At fixed trench dimensions and core resistivity, the derivative of the resistance with respect to the barrier thickness, divided by the resistance, is 2/(ws − 2·ts) + 1/(hs − ts). -/
theorem relative_resistance_sensitivity_to_barrier_thickness (ws hs ts Ls rs : ℝ) (hws : 0 < ws) (hhs : 0 < hs) (hts : 0 < ts) (hLs : 0 < Ls)
    (hrs : 0 < rs) (hne : (ws - 2 * ts) * (hs - ts) ≠ 0) (hne1 : ws - 2 * ts ≠ 0)
    (hne2 : hs - ts ≠ 0) :
    deriv (fun ts ↦ rs * Ls / ((ws - 2 * ts) * (hs - ts))) ts * (ws - 2 * ts) * (hs - ts) / (rs * Ls) = 2 / (ws - 2 * ts) + 1 / (hs - ts) := by
  have hder : HasDerivAt (fun ts ↦ rs * Ls / ((ws - 2 * ts) * (hs - ts))) _ ts :=
    (hasDerivAt_const _ (rs * Ls)).fun_div ((((hasDerivAt_id' _).const_mul 2).const_sub ws).fun_mul ((hasDerivAt_id' _).const_sub hs)) hne
  rw [hder.deriv]
  field_simp
  ring

/-- For a trench of width 2·ts + d, the effective resistivity equals (rs·hs/(hs − ts))·(1 + 2·ts/d). -/
theorem effective_resistivity_in_terms_of_core_width (hs ts rs d : ℝ) (hhs : 0 < hs) (hts : 0 < ts) (hrs : 0 < rs) (hd : 0 < d)
    (hne : (2 * ts + d - 2 * ts) * (hs - ts) ≠ 0) (hne1 : hs - ts ≠ 0) :
    rs * (2 * ts + d) * hs / ((2 * ts + d - 2 * ts) * (hs - ts)) = rs * hs / (hs - ts) * (1 + 2 * ts / d) := by
  grind

/-- Substituting 2·ts·Ks·(hs − ts)/(Ks·(hs − ts) − hs) for the trench width makes the penalty factor exactly Ks, provided the denominators are nonzero. -/
theorem width_formula_gives_prescribed_penalty_factor (hs ts Ks : ℝ) (hhs : 0 < hs) (hts : 0 < ts) (hKs : 0 < Ks)
    (hne : (2 * ts * Ks * (hs - ts) / (Ks * (hs - ts) - hs) - 2 * ts) * (hs - ts) ≠ 0)
    (hne1 : Ks * (hs - ts) - hs ≠ 0) :
    2 * ts * Ks * (hs - ts) / (Ks * (hs - ts) - hs) * hs / ((2 * ts * Ks * (hs - ts) / (Ks * (hs - ts) - hs) - 2 * ts) * (hs - ts)) = Ks := by
  grind

/-- The effective resistivity rs·Ks with an insulating barrier, multiplied by the effective conductivity (1/Ks)/rs + (1 − 1/Ks)/rb of the core and a conducting barrier in parallel, equals 1 + (rs/rb)·(Ks − 1). -/
theorem effective_resistivity_ratio_insulating_to_conducting_barrier (rs rb Ks : ℝ) (hrs : 0 < rs) (hrb : 0 < rb) (hKs : 0 < Ks) :
    rs * Ks * (1 / Ks / rs + (1 - 1 / Ks) / rb) = 1 + rs / rb * (Ks - 1) := by
  field_simp

end EffectiveResistivityOfAMetalLine
